import Mathlib

/-!
# Steady advection and diffusion of a tracer in the throat of a supply grille

Air flows at a steady rate Q from a plenum into a room through a grille, modelled as a throat of length ℓ, open area A and diffusivity D_g. The tracer concentration c is uniform over each cross-section and the throat stores no air, so the net tracer flow F = Qc − A·D_g·dc/dz is the same at every distance z from the plenum.

In the theorems, xi = z/ℓ is the scaled position, and Pe = Qℓ/(A·D_g) is the Péclet number. The concentration is cp in the plenum and cs at the throat's mouth in the room. The symbol flux is F/Q, given by (cp − exp(−Pe)·cs)/(1 − exp(−Pe)), and prof is the concentration profile flux + (cp − flux)·exp(Pe·xi). The variables xi, Pe, cp and cs are assumed positive, and 1 − exp(−Pe) nonzero.
-/

open Real

namespace SteadyAdvectionAndDiffusionOfA

/-- For the exponential concentration profile, the advective term prof plus the diffusive term −(1/Pe)·d(prof)/d(xi) equals flux, the net tracer flow divided by Q, at every position xi > 0. -/
theorem throat_profile_carries_constant_net_flux (xi Pe cp cs flux prof : ℝ) (hxi : 0 < xi) (hPe : 0 < Pe) (hcp : 0 < cp) (hcs : 0 < cs)
    (hne : 1 - exp (-Pe) ≠ 0) (eflux : flux = (cp - exp (-Pe) * cs) / (1 - exp (-Pe)))
    (eprof : prof = flux + (cp - flux) * exp (Pe * xi)) :
    prof - deriv (fun xi ↦ (cp - exp (-Pe) * cs) / (1 - exp (-Pe)) + (cp - (cp - exp (-Pe) * cs) / (1 - exp (-Pe))) * exp (Pe * xi)) xi / Pe = flux := by
  subst eprof eflux
  have hder : HasDerivAt (fun xi ↦ (cp - exp (-Pe) * cs) / (1 - exp (-Pe)) + (cp - (cp - exp (-Pe) * cs) / (1 - exp (-Pe))) * exp (Pe * xi)) _ xi :=
    (((hasDerivAt_id' _).const_mul Pe).exp.const_mul (cp - (cp - exp (-Pe) * cs) / (1 - exp (-Pe)))).const_add ((cp - exp (-Pe) * cs) / (1 - exp (-Pe)))
  rw [hder.deriv]
  field_simp
  ring

/-- At the plenum end of the throat, xi = 0, the exponential concentration profile equals the plenum concentration cp. -/
theorem throat_profile_at_plenum_end_eq_plenum_concentration (Pe cp cs : ℝ) (hPe : 0 < Pe) (hcp : 0 < cp) (hcs : 0 < cs) (hne : 1 - exp (-Pe) ≠ 0) :
    (cp - exp (-Pe) * cs) / (1 - exp (-Pe)) + (cp - (cp - exp (-Pe) * cs) / (1 - exp (-Pe))) * exp (Pe * 0) = cp := by
  norm_num

end SteadyAdvectionAndDiffusionOfA
